import Mathlib

/-!
# Thermal spreading resistance of a disc source on a film over a half-space

Steady heat enters uniformly through a disc of radius b on a film (thickness d, conductivity p1) in perfect contact with a half-space substrate (conductivity p2). The remaining surface is adiabatic. At depth z and Hankel wavenumber lam, the transformed temperature, scaled to unit substrate amplitude, is exp(−lam·(z−d)) in the substrate and cosh(lam·(d−z)) + (p2/p1)·sinh(lam·(d−z)) in the film. On this scale, qs is the transformed surface flux and p2·lam the transformed flux entering the substrate.

The resistance is the mean disc temperature rise per unit heat flow. Its expressions are taken as given. The bare substrate has R₀ = 8/(3π²·p2·b). To first order in d, the film adds d·(1−(p1/p2)²)/(π·b²·p1), whereas the incorrect series-slab model adds d/(π·b²·p1). The exact correction is an integral involving f(x) = tanh x/(1 + kk·tanh x), where x = lam·d and kk = p1/p2.
-/

open Real

namespace ThermalSpreadingResistanceOfADisc

/-- At the interface z = d, the film's transformed temperature profile equals 1, the value of the substrate profile there. -/
theorem film_temperature_matches_substrate_at_interface (p1 p2 d lam : ℝ) (hp1 : 0 < p1) (hp2 : 0 < p2) (hd : 0 < d) (hlam : 0 < lam) :
    cosh (lam * (d - d)) + p2 / p1 * sinh (lam * (d - d)) = 1 := by
  norm_num

/-- If the nonzero transformed surface flux qs follows from the film profile by Fourier's law at z = 0, the ratio of the transformed flux entering the substrate to qs is 1/(cosh(lam·d) + (p1/p2)·sinh(lam·d)). -/
theorem substrate_to_surface_flux_ratio (p1 p2 d lam qs : ℝ) (hp1 : 0 < p1) (hp2 : 0 < p2) (hd : 0 < d) (hlam : 0 < lam)
    (hne : qs ≠ 0)
    (eqs : qs = (-p1) * deriv (fun z ↦ cosh (lam * (d - z)) + p2 / p1 * sinh (lam * (d - z))) 0) :
    p2 * lam / qs = 1 / (cosh (lam * d) + p1 / p2 * sinh (lam * d)) := by
  subst eqs
  have hder : HasDerivAt (fun z ↦ cosh (lam * (d - z)) + p2 / p1 * sinh (lam * (d - z))) _ 0 :=
    (((hasDerivAt_id' _).const_sub d).const_mul lam).cosh.fun_add ((((hasDerivAt_id' _).const_sub d).const_mul lam).sinh.const_mul (p2 / p1))
  rw [hder.deriv]
  grind

/-- For positive x and kk, replacing tanh x by x/(1 + x) in f(x) gives x/(1 + (1 + kk)·x). -/
theorem film_kernel_with_rational_substitute_for_tanh (x kk : ℝ) (hx : 0 < x) (hkk : 0 < kk) :
    x / (1 + x) / (1 + kk * x / (1 + x)) = x / (1 + (1 + kk) * x) := by
  field_simp
  ring

/-- The series-slab resistance of the film exceeds the first-order film correction by p1·d/(π·b²·p2²). -/
theorem slab_term_minus_first_order_correction (p1 p2 d b : ℝ) (hp1 : 0 < p1) (hp2 : 0 < p2) (hd : 0 < d) (hb : 0 < b) :
    d / (π * b ^ 2 * p1) - d * (1 - (p1 / p2) ^ 2) / (π * b ^ 2 * p1) = p1 * d / (π * b ^ 2 * p2 ^ 2) := by
  field_simp
  ring

/-- The slab model's first-order excess p1·d/(π·b²·p2²) equals 3π/8 times the product of the conductivity ratio p1/p2, the thickness-to-radius ratio d/b and the bare-substrate resistance R₀. -/
theorem slab_excess_in_terms_of_bare_resistance (p1 p2 d b : ℝ) (hp1 : 0 < p1) (hp2 : 0 < p2) (hd : 0 < d) (hb : 0 < b) :
    p1 * d / (π * b ^ 2 * p2 ^ 2) = 3 * π / 8 * (p1 / p2) * (d / b) * 8 / (3 * π ^ 2 * p2 * b) := by
  field_simp

end ThermalSpreadingResistanceOfADisc
